import Mathlib

/-!
# Entropic prior for an electron-gas spectrum: entropy slope and the pull of one data point

The dynamic structure factor of a zero-temperature electron gas is divided into cells of reduced energy u. Cell i has weight Ai and default weight mi, taken from the random-phase approximation m(u). Quanta of weight 1/α are placed independently with Poisson statistics. For many quanta per cell, the prior in the variables √Ai is proportional to exp(αS), with entropy S = Σ [Ai − mi − Ai ln(Ai/mi)].

One reading of the correlation function G(τ) = ∫ exp(−uτ) A(u) du of the spectrum A is taken at imaginary time τ₀, with Gaussian error of standard deviation s. Let Gₘ be the default's correlation function. To first order in the discrepancy between the reading and Gₘ(τ₀), the estimate follows the fraction w = 1/(1 + rr) of that discrepancy, where rr = αs²/Gₘ(2τ₀). This expression for w is taken as given.
-/

open Real

namespace EntropicPriorForAnElectronGas

/-- For positive cell weight Ai and default weight mi, the derivative of the cell's entropy term Ai − mi − Ai ln(Ai/mi) with respect to Ai is −ln(Ai/mi). -/
theorem entropy_term_deriv_eq_neg_log_ratio (Ai mi : ℝ) (hAi : 0 < Ai) (hmi : 0 < mi) :
    deriv (fun Ai ↦ Ai - mi - Ai * log (Ai / mi)) Ai = -log (Ai / mi) := by
  have hder : HasDerivAt (fun Ai ↦ Ai - mi - Ai * log (Ai / mi)) _ Ai :=
    ((hasDerivAt_id' _).sub_const mi).fun_sub ((hasDerivAt_id' _).fun_mul (((hasDerivAt_id' _).div_const mi).log (by positivity)))
  rw [hder.deriv]
  field_simp
  ring

/-- Replacing rr by 4·rr, as quadrupling α does, turns the fraction w = 1/(1 + rr) into w/(4 − 3w), for rr > 0 and 4 − 3w ≠ 0. -/
theorem followed_fraction_after_quadrupling_alpha (rr : ℝ) (hrr : 0 < rr) (hne : 4 - 3 / (1 + rr) ≠ 0) :
    1 / (1 + 4 * rr) = 1 / (1 + rr) / (4 - 3 / (1 + rr)) := by
  grind

end EntropicPriorForAnElectronGas
